import Mathlib

/-!
# Optimal importance-sampling density: pointwise minimisation and the Morse change of variable

Importance sampling estimates I = ∫f dx from points drawn from a density p. The variance per sample is ∫f²/p dx − I², integrated where f ≠ 0, and is least for p* = |f|/Aa, where Aa = ∫|f| dx. A Lagrange multiplier lam imposes normalisation. At one point, with g = |f| and s the value of p, the function to minimise is ℓ(s) = g²/s + lam·s. Ip and Im are the integrals of |f| where f is positive and negative, respectively.

Two theorems use letters differently. In the shortfall comparison, g+s is the value of p*, and p is g or g+2s. For the Morse potential D(1−exp(−ax))², u = x/σ is the bond displacement in units of the harmonic Boltzmann density's standard deviation σ, and g = aσ. All variables except u are positive.
-/

open Real

namespace OptimalImportanceSamplingDensityPointwiseMinimisation

/-- The derivative of the pointwise cost ℓ(s) = g²/s + lam·s with respect to the density value s is −g²/s² + lam. -/
theorem pointwise_cost_derivative (g s lam : ℝ) (hg : 0 < g) (hs : 0 < s) (hlam : 0 < lam) :
    deriv (fun s ↦ g ^ 2 / s + lam * s) s = (-g ^ 2) / s ^ 2 + lam := by
  have hder : HasDerivAt (fun s ↦ g ^ 2 / s + lam * s) _ s :=
    ((hasDerivAt_const _ (g ^ 2)).fun_div (hasDerivAt_id' _) (by positivity)).fun_add ((hasDerivAt_id' _).const_mul lam)
  rw [hder.deriv]
  ring

/-- The derivative of the pointwise cost ℓ vanishes at the density value s = g/√lam, where g = |f|. -/
theorem pointwise_cost_stationary_point (g lam : ℝ) (hg : 0 < g) (hlam : 0 < lam) :
    deriv (fun s ↦ g ^ 2 / s + lam * s) (g / √lam) = 0 := by
  have hder : HasDerivAt (fun s ↦ g ^ 2 / s + lam * s) _ (g / √lam) :=
    ((hasDerivAt_const _ (g ^ 2)).fun_div (hasDerivAt_id' _) (by positivity)).fun_add ((hasDerivAt_id' _).const_mul lam)
  rw [hder.deriv]
  grind

/-- At the density value s = g/√lam, the pointwise cost ℓ equals 2√lam·g. -/
theorem pointwise_cost_at_stationary_point (g lam : ℝ) (hg : 0 < g) (hlam : 0 < lam) :
    g ^ 2 / (g / √lam) + lam * (g / √lam) = 2 * √lam * g := by
  field_simp
  rw [Real.sq_sqrt (by positivity)]
  ring

/-- The expression 2√lam·Aa − lam, which is the Lagrange lower bound on ∫f²/p dx, equals Aa² − (√lam − Aa)². -/
theorem lagrange_bound_completed_square (lam Aa : ℝ) (hlam : 0 < lam) (hAa : 0 < Aa) :
    2 * √lam * Aa - lam = Aa ^ 2 - (√lam - Aa) ^ 2 := by
  grind

/-- At any positive density value s, the pointwise cost ℓ(s) minus its stationary value 2√lam·g equals (√lam·s − g)²/s. -/
theorem pointwise_cost_excess_over_stationary_value (g s lam : ℝ) (hg : 0 < g) (hs : 0 < s) (hlam : 0 < lam) :
    g ^ 2 / s + lam * s - 2 * √lam * g = (√lam * s - g) ^ 2 / s := by
  grind

/-- At a point where p* = g + s, the χ² integrand (p − p*)²/p is larger for the shortfall p = g than for the equal excess p = g + 2s, by 2s³/(g(g + 2s)). -/
theorem shortfall_costs_more_than_equal_excess (g s : ℝ) (hg : 0 < g) (hs : 0 < s) :
    (g - (g + s)) ^ 2 / g - (g + 2 * s - (g + s)) ^ 2 / (g + 2 * s) = 2 * s ^ 3 / (g * (g + 2 * s)) := by
  field_simp
  ring

/-- With Aa = Ip + Im and I = Ip − Im, the expression Aa² − I² for the variance per sample under p* equals 4·Ip·Im. -/
theorem optimal_variance_from_positive_and_negative_parts (Ip Im : ℝ) (hIp : 0 < Ip) (hIm : 0 < Im) :
    (Ip + Im) ^ 2 - (Ip - Im) ^ 2 = 4 * Ip * Im := by
  ring

/-- The Morse coordinate y(u) = (1 − exp(−g·u))/g, with g = aσ, has derivative exp(−g·u) with respect to the scaled bond displacement u. -/
theorem morse_coordinate_derivative (u g : ℝ) (hg : 0 < g) :
    deriv (fun u ↦ (1 - exp ((-g) * u)) / g) u = exp ((-g) * u) := by
  have hder : HasDerivAt (fun u ↦ (1 - exp ((-g) * u)) / g) _ u :=
    (((hasDerivAt_id' _).const_mul (-g)).exp.const_sub 1).div_const g
  rw [hder.deriv]
  field_simp

end OptimalImportanceSamplingDensityPointwiseMinimisation
